import Mathlib

/-!
# Forces and band widths in a chain with alternating springs

Equal masses M move along a line, joined to their neighbours by harmonic springs whose force constants alternate between Ks and Gs. Each cell holds two masses, joined by a spring Ks; springs Gs join neighbouring cells. The displacements from equilibrium are u1 and v1 for the first and second mass of one cell, v0 for the second mass of the previous cell, and u2 for the first mass of the next cell. The energy considered is that of the three springs attached to the masses of the one cell.

For Ks ≥ Gs, the angular frequencies of the infinite chain's vibrations extend from 0 to √(2/M)·√Gs in the acoustic band and from √(2/M)·√Ks to √(2/M)·√(Ks + Gs) in the optical band. These band edges are taken as premises.
-/

open Real

namespace ForcesAndBandWidthsInA

/-- Minus the derivative of the spring energy with respect to u1 is the force −Ks(u1 − v1) − Gs(u1 − v0) on the first mass of the cell. -/
theorem force_on_first_mass_of_cell (Ks Gs u1 v1 v0 u2 : ℝ) (hKs : 0 < Ks) (hGs : 0 < Gs) :
    -deriv (fun u1 ↦ Ks * (v1 - u1) ^ 2 / 2 + Gs * (u1 - v0) ^ 2 / 2 + Gs * (u2 - v1) ^ 2 / 2) u1 = (-Ks) * (u1 - v1) - Gs * (u1 - v0) := by
  have hder : HasDerivAt (fun u1 ↦ Ks * (v1 - u1) ^ 2 / 2 + Gs * (u1 - v0) ^ 2 / 2 + Gs * (u2 - v1) ^ 2 / 2) _ u1 :=
    ((((((hasDerivAt_id' _).const_sub v1).fun_pow 2).const_mul Ks).div_const 2).fun_add (((((hasDerivAt_id' _).sub_const v0).fun_pow 2).const_mul Gs).div_const 2)).add_const (Gs * (u2 - v1) ^ 2 / 2)
  rw [hder.deriv]
  ring

/-- Minus the derivative of the spring energy with respect to v1 is the force −Ks(v1 − u1) − Gs(v1 − u2) on the second mass of the cell. -/
theorem force_on_second_mass_of_cell (Ks Gs u1 v1 v0 u2 : ℝ) (hKs : 0 < Ks) (hGs : 0 < Gs) :
    -deriv (fun v1 ↦ Ks * (v1 - u1) ^ 2 / 2 + Gs * (u1 - v0) ^ 2 / 2 + Gs * (u2 - v1) ^ 2 / 2) v1 = (-Ks) * (v1 - u1) - Gs * (v1 - u2) := by
  have hder : HasDerivAt (fun v1 ↦ Ks * (v1 - u1) ^ 2 / 2 + Gs * (u1 - v0) ^ 2 / 2 + Gs * (u2 - v1) ^ 2 / 2) _ v1 :=
    ((((((hasDerivAt_id' _).sub_const u1).fun_pow 2).const_mul Ks).div_const 2).add_const (Gs * (u1 - v0) ^ 2 / 2)).fun_add (((((hasDerivAt_id' _).const_sub u2).fun_pow 2).const_mul Gs).div_const 2)
  rw [hder.deriv]
  ring

/-- The ratio of the optical to the acoustic band width in angular frequency, (√(Ks + Gs) − √Ks)/√Gs, equals √Gs/(√(Ks + Gs) + √Ks). -/
theorem optical_to_acoustic_band_width_ratio (Ks Gs : ℝ) (hKs : 0 < Ks) (hGs : 0 < Gs) :
    (√(Ks + Gs) - √Ks) / √Gs = √Gs / (√(Ks + Gs) + √Ks) := by
  grind

end ForcesAndBandWidthsInA
